import Mathlib

/-!
# Twist angle, moiré period and supercell size of a honeycomb bilayer

Two identical, rigid honeycomb layers with lattice constant a are twisted against each other. The lattice vectors a₁ and a₂ have length a and enclose an angle of π/3. The indices m and r define the vectors u = m a₁ + (m + r) a₂ and v = (m + r) a₁ + m a₂. The twist turns v into u, which makes u a vector of both lattices. The symbol nn is the squared length of u divided by a², and cT is the cosine of the twist angle θ, taken from this coincidence condition. The ratio x is m/r. The moiré period is P = a/(2 sin(θ/2)), and its square is a²(3x² + 3x + 1). For r = 1, the smallest common cell holds 3m² + 3m + 1 primitive cells of each layer.
-/

open Real

namespace TwistAngleMoirPeriodAndSupercell

/-- For the twist angle whose cosine cT is given by the coincidence condition, 2(1 − cT) equals r²/nn. -/
theorem two_mul_one_sub_cos_twist_eq_r_sq_div_nn (m r nn cT : ℝ) (hm : 0 < m) (hr : 0 < r) (enn : nn = 3 * m ^ 2 + 3 * m * r + r ^ 2)
    (ecT : cT = (3 * m ^ 2 + 3 * m * r + r ^ 2 / 2) / nn) :
    2 * (1 - cT) = r ^ 2 / nn := by
  subst ecT enn
  field_simp
  ring

/-- The squared moiré period in units of a², 3x² + 3x + 1, equals 3(x + 1/2)² + 1/4. -/
theorem moire_period_sq_complete_square (x : ℝ) (hx : 0 < x) :
    3 * x ^ 2 + 3 * x + 1 = 3 * (x + 1 / 2) ^ 2 + 1 / 4 := by
  ring

/-- For r = 1, raising m by one adds 6(m + 1) primitive cells per layer to the smallest common cell. -/
theorem primitive_cells_added_by_raising_m (m : ℝ) (hm : 0 < m) :
    3 * (m + 1) ^ 2 + 3 * (m + 1) + 1 - (3 * m ^ 2 + 3 * m + 1) = 6 * (m + 1) := by
  ring

end TwistAngleMoirPeriodAndSupercell
